import Mathlib

/-!
# Tetragonal distortion of a coherent (001) cubic film

A linearly elastic cubic film with unstrained lattice constant af lies coherently on the (001) face of a rigid cubic substrate with lattice constant asub; its top surface is traction-free. Axes x, y, z follow the cube axes, z normal to the film. The film's Voigt elastic constants c11, c12, c44 are assumed positive. The tensor strains are exx, eyy, ezz, exy, eyz, exz (shears are half the engineering shears), and w is the elastic energy density. Coherence fixes exx = eyy = ep = (asub − af)/af and exy = 0; wf is the energy density under these constraints. Vanishing normal stress gives ezz = −Ds·ep, with Ds = 2·c12/c11; the resulting normal lattice constant aps = af·(1 − Ds·ep) is taken as a premise. Ms = c11 + c12 − 2·c12²/c11 is the biaxial modulus, in-plane stress divided by ep.
-/

open Real

namespace TetragonalDistortionOfACoherentCubic

/-- The normal stress, the derivative of the cubic energy density with respect to ezz, equals c11·ezz + c12·(exx + eyy). -/
theorem normal_stress_from_energy_density (c11 c12 c44 exx eyy ezz exy eyz exz : ℝ) (hc11 : 0 < c11) (hc12 : 0 < c12)
    (hc44 : 0 < c44) :
    deriv (fun ezz ↦ c11 * (exx ^ 2 + eyy ^ 2 + ezz ^ 2) / 2 + c12 * (exx * eyy + eyy * ezz + ezz * exx) + 2 * c44 * (exy ^ 2 + eyz ^ 2 + exz ^ 2)) ezz = c11 * ezz + c12 * (exx + eyy) := by
  have hder : HasDerivAt (fun ezz ↦ c11 * (exx ^ 2 + eyy ^ 2 + ezz ^ 2) / 2 + c12 * (exx * eyy + eyy * ezz + ezz * exx) + 2 * c44 * (exy ^ 2 + eyz ^ 2 + exz ^ 2)) _ ezz :=
    ((((((hasDerivAt_id' _).fun_pow 2).const_add (exx ^ 2 + eyy ^ 2)).const_mul c11).div_const 2).fun_add (((((hasDerivAt_id' _).const_mul eyy).const_add (exx * eyy)).fun_add ((hasDerivAt_id' _).mul_const exx)).const_mul c12)).add_const (2 * c44 * (exy ^ 2 + eyz ^ 2 + exz ^ 2))
  rw [hder.deriv]
  ring

/-- The xz shear stress, half the derivative of the cubic energy density with respect to exz, equals 2·c44·exz. -/
theorem shear_stress_from_energy_density (c11 c12 c44 exx eyy ezz exy eyz exz : ℝ) (hc11 : 0 < c11) (hc12 : 0 < c12)
    (hc44 : 0 < c44) :
    deriv (fun exz ↦ c11 * (exx ^ 2 + eyy ^ 2 + ezz ^ 2) / 2 + c12 * (exx * eyy + eyy * ezz + ezz * exx) + 2 * c44 * (exy ^ 2 + eyz ^ 2 + exz ^ 2)) exz / 2 = 2 * c44 * exz := by
  have hder : HasDerivAt (fun exz ↦ c11 * (exx ^ 2 + eyy ^ 2 + ezz ^ 2) / 2 + c12 * (exx * eyy + eyy * ezz + ezz * exx) + 2 * c44 * (exy ^ 2 + eyz ^ 2 + exz ^ 2)) _ exz :=
    ((((hasDerivAt_id' _).fun_pow 2).const_add (exy ^ 2 + eyz ^ 2)).const_mul (2 * c44)).const_add (c11 * (exx ^ 2 + eyy ^ 2 + ezz ^ 2) / 2 + c12 * (exx * eyy + eyy * ezz + ezz * exx))
  rw [hder.deriv]
  ring

/-- The cubic energy density splits into the squared trace of the strain, the squared differences of the diagonal strains and the squared shears, with coefficients (c11 + 2·c12)/6, (c11 − c12)/6 and 2·c44. -/
theorem energy_density_as_weighted_sum_of_squares (c11 c12 c44 exx eyy ezz exy eyz exz w : ℝ) (hc11 : 0 < c11) (hc12 : 0 < c12)
    (hc44 : 0 < c44)
    (ew : w = c11 * (exx ^ 2 + eyy ^ 2 + ezz ^ 2) / 2 + c12 * (exx * eyy + eyy * ezz + ezz * exx) + 2 * c44 * (exy ^ 2 + eyz ^ 2 + exz ^ 2)) :
    w = (c11 + 2 * c12) * (exx + eyy + ezz) ^ 2 / 6 + (c11 - c12) * ((exx - eyy) ^ 2 + (eyy - ezz) ^ 2 + (ezz - exx) ^ 2) / 6 + 2 * c44 * (exy ^ 2 + eyz ^ 2 + exz ^ 2) := by
  subst ew
  ring

/-- The film's normal lattice constant equals its unstrained lattice constant plus Ds times the mismatch af − asub. -/
theorem normal_lattice_constant_from_mismatch (c11 c12 af asub Ds aps : ℝ) (hc11 : 0 < c11) (hc12 : 0 < c12) (haf : 0 < af)
    (hasub : 0 < asub) (eDs : Ds = 2 * c12 / c11)
    (eaps : aps = af * (1 - 2 * (c12 / c11) * (asub - af) / af)) :
    aps = af + Ds * (af - asub) := by
  subst eaps eDs
  field_simp
  ring

/-- The film's normal lattice constant minus the substrate's lattice constant is 1 + Ds times the mismatch af − asub. -/
theorem normal_lattice_constant_minus_substrate (c11 c12 af asub Ds aps : ℝ) (hc11 : 0 < c11) (hc12 : 0 < c12) (haf : 0 < af)
    (hasub : 0 < asub) (eDs : Ds = 2 * c12 / c11)
    (eaps : aps = af * (1 - 2 * (c12 / c11) * (asub - af) / af)) :
    aps - asub = (1 + Ds) * (af - asub) := by
  subst eaps eDs
  field_simp
  ring

/-- The tetragonal distortion (aps − asub)/af equals −(1 + Ds) times the in-plane strain (asub − af)/af. -/
theorem tetragonal_distortion_from_in_plane_strain (c11 c12 af asub Ds aps : ℝ) (hc11 : 0 < c11) (hc12 : 0 < c12) (haf : 0 < af)
    (hasub : 0 < asub) (eDs : Ds = 2 * c12 / c11)
    (eaps : aps = af * (1 - 2 * (c12 / c11) * (asub - af) / af)) :
    (aps - asub) / af = (-(1 + Ds)) * (asub - af) / af := by
  subst eaps eDs
  field_simp
  ring

/-- The ratio of strained to unstrained cell volume, (1 + ep)²·(1 − Ds·ep), has derivative 2 − Ds with respect to ep at ep = 0. -/
theorem first_order_volume_change_coefficient (c11 c12 Ds : ℝ) (hc11 : 0 < c11) (hc12 : 0 < c12) (eDs : Ds = 2 * c12 / c11) :
    deriv (fun ep ↦ (1 + ep) ^ 2 * (1 - 2 * c12 / c11 * ep)) 0 = 2 - Ds := by
  subst eDs
  have hder : HasDerivAt (fun ep ↦ (1 + ep) ^ 2 * (1 - 2 * c12 / c11 * ep)) _ 0 :=
    (((hasDerivAt_id' _).const_add 1).fun_pow 2).fun_mul (((hasDerivAt_id' _).const_mul (2 * c12 / c11)).const_sub 1)
  rw [hder.deriv]
  ring

/-- The biaxial modulus factors as (c11 − c12)·(c11 + 2·c12)/c11. -/
theorem biaxial_modulus_factored (c11 c12 Ms : ℝ) (hc11 : 0 < c11) (hc12 : 0 < c12)
    (eMs : Ms = c11 + c12 - 2 * c12 ^ 2 / c11) :
    Ms = (c11 - c12) * (c11 + 2 * c12) / c11 := by
  subst eMs
  field_simp
  ring

/-- With the in-plane strains fixed by coherence, the energy density is (c11 + c12)·ep² + 2·c12·ep·ezz + c11·ezz²/2 plus the shear term 2·c44·(exz² + eyz²). -/
theorem coherent_energy_density_expanded (c11 c12 c44 ezz eyz exz ep wf : ℝ) (hc11 : 0 < c11) (hc12 : 0 < c12) (hc44 : 0 < c44)
    (ewf : wf = c11 * (ep ^ 2 + ep ^ 2 + ezz ^ 2) / 2 + c12 * (ep * ep + ep * ezz + ezz * ep) + 2 * c44 * (0 ^ 2 + eyz ^ 2 + exz ^ 2)) :
    wf = (c11 + c12) * ep ^ 2 + 2 * c12 * ep * ezz + c11 * ezz ^ 2 / 2 + 2 * c44 * (exz ^ 2 + eyz ^ 2) := by
  subst ewf
  ring

/-- Completing the square in ezz writes the coherent film's energy density as Ms·ep² + c11·(ezz + Ds·ep)²/2 + 2·c44·(exz² + eyz²). -/
theorem coherent_energy_density_completed_square (c11 c12 c44 ezz eyz exz ep Ds Ms wf : ℝ) (hc11 : 0 < c11) (hc12 : 0 < c12)
    (hc44 : 0 < c44) (eDs : Ds = 2 * c12 / c11) (eMs : Ms = c11 + c12 - 2 * c12 ^ 2 / c11)
    (ewf : wf = c11 * (ep ^ 2 + ep ^ 2 + ezz ^ 2) / 2 + c12 * (ep * ep + ep * ezz + ezz * ep) + 2 * c44 * (0 ^ 2 + eyz ^ 2 + exz ^ 2)) :
    wf = Ms * ep ^ 2 + c11 * (ezz + Ds * ep) ^ 2 / 2 + 2 * c44 * (exz ^ 2 + eyz ^ 2) := by
  subst ewf eMs eDs
  field_simp
  ring

/-- The fraction 1 − Ms/(c11 + c12) of energy released by the normal strain, relative to a film held at ezz = 0 without shear, equals 2·c12²/(c11·(c11 + c12)). -/
theorem energy_fraction_released_by_normal_strain (c11 c12 Ms : ℝ) (hc11 : 0 < c11) (hc12 : 0 < c12)
    (eMs : Ms = c11 + c12 - 2 * c12 ^ 2 / c11) :
    1 - Ms / (c11 + c12) = 2 * c12 ^ 2 / (c11 * (c11 + c12)) := by
  subst eMs
  field_simp
  ring

/-- The film's unstrained lattice constant is recovered from its normal lattice constant and that of the substrate as (aps + Ds·asub)/(1 + Ds). -/
theorem unstrained_lattice_constant_from_normal_one (c11 c12 af asub Ds aps : ℝ) (hc11 : 0 < c11) (hc12 : 0 < c12) (haf : 0 < af)
    (hasub : 0 < asub) (eDs : Ds = 2 * c12 / c11)
    (eaps : aps = af * (1 - 2 * (c12 / c11) * (asub - af) / af)) :
    (aps + Ds * asub) / (1 + Ds) = af := by
  subst eaps eDs
  field_simp
  ring

end TetragonalDistortionOfACoherentCubic
